import Mathlib

/-!
# CCSD amplitudes and Dyson pole strengths of H₂ in a minimal basis

H₂ in a minimal basis is treated by coupled-cluster theory (CCSD), and its ionisation by IP-EOM-CCSD. The reference determinant σg² has energy e0, and dl is half the energy difference E(σu²) − e0. The exchange integral kk = (gu|gu) > 0 couples the two determinants, and Ws = √(dl² + kk²). For the lower even state, the double-excitation amplitude in T is ts = (dl − Ws)/kk, the de-excitation amplitude in Λ is ls = −kk/(2·Ws), and the energy is e0 + kk·ts.

With the normalised H₂⁺ states as eigenvectors, the left and right Dyson orbitals for each spin are 1 − ls·ts and 1 times the σg orbital, and ls and ts times the σu orbital. A pole strength is the overlap of a left and right pair. These expressions are taken as given; the theorems prove algebraic identities between them.
-/

open Real

namespace CcsdAmplitudesAndDysonPoleStrengths

/-- The amplitudes ls and ts satisfy the Λ equation kk + ls·(e0 + 2·dl − kk·ts) = ls·E, where E = e0 + kk·ts is the CCSD energy. -/
theorem lambda_amplitude_solves_left_equation (kk e0 dl Ws ls ts : ℝ) (hkk : 0 < kk) (hne : 2 * Ws ≠ 0) (eWs : Ws = √(dl ^ 2 + kk ^ 2))
    (els : ls = (-kk) / (2 * Ws)) (ets : ts = (dl - Ws) / kk) :
    kk + ls * (e0 + 2 * dl - kk * ts) = ls * (e0 + kk * ts) := by
  subst ets els eWs
  field_simp
  ring

/-- The de-excitation amplitude ls equals ts/(1 + ts²). -/
theorem lambda_amplitude_in_terms_of_t (kk dl Ws ls ts : ℝ) (hkk : 0 < kk) (hne : 2 * Ws ≠ 0) (hne1 : 1 + ts ^ 2 ≠ 0)
    (eWs : Ws = √(dl ^ 2 + kk ^ 2)) (els : ls = (-kk) / (2 * Ws)) (ets : ts = (dl - Ws) / kk) :
    ls = ts / (1 + ts ^ 2) := by
  subst ets els eWs
  grind

/-- The σg pole strength per spin, 1 − ls·ts, equals (1 + dl/Ws)/2. -/
theorem sigma_g_pole_strength_closed_form (kk dl Ws ls ts : ℝ) (hkk : 0 < kk) (hne : 2 * Ws ≠ 0) (hne1 : Ws ≠ 0)
    (eWs : Ws = √(dl ^ 2 + kk ^ 2)) (els : ls = (-kk) / (2 * Ws)) (ets : ts = (dl - Ws) / kk) :
    1 - ls * ts = (1 + dl / Ws) / 2 := by
  subst ets els eWs
  field_simp
  ring

/-- The σu pole strength per spin, ls·ts, equals (1 − dl/Ws)/2. -/
theorem sigma_u_pole_strength_closed_form (kk dl Ws ls ts : ℝ) (hkk : 0 < kk) (hne : 2 * Ws ≠ 0) (hne1 : Ws ≠ 0)
    (eWs : Ws = √(dl ^ 2 + kk ^ 2)) (els : ls = (-kk) / (2 * Ws)) (ets : ts = (dl - Ws) / kk) :
    ls * ts = (1 - dl / Ws) / 2 := by
  subst ets els eWs
  field_simp
  ring

/-- With the chosen scaling, the squared norms of the four left Dyson orbitals (σg and σu, two spins each) add up to 2/(1 + ts²). -/
theorem sum_of_left_dyson_squared_norms (kk dl Ws ls ts : ℝ) (hkk : 0 < kk) (hne : 2 * Ws ≠ 0) (hne1 : 1 + ts ^ 2 ≠ 0)
    (eWs : Ws = √(dl ^ 2 + kk ^ 2)) (els : ls = (-kk) / (2 * Ws)) (ets : ts = (dl - Ws) / kk) :
    2 * ((1 - ls * ts) ^ 2 + ls ^ 2) = 2 / (1 + ts ^ 2) := by
  subst ets els eWs
  grind

end CcsdAmplitudesAndDysonPoleStrengths
